import Mathlib

/-!
# Depth of acid neutralised in a resist film by an airborne base

An airborne base enters a flat resist film and neutralises immobile acid, of initial concentration Aa, instantly and one-to-one. Cc is the base concentration in distant air, Csurf that in air at the surface, hh the air-side transfer velocity, Kk the resist/air partition coefficient and Dd the diffusivity in neutralised resist. z is depth below the surface and xf the depth of the front, where the base concentration vanishes. The profile is assumed quasi-steady. The inward flux Js crosses the resistances 1/hh and xf/(Dd·Kk) in series; they are equal at depth ells = Dd·Kk/hh. Gs = xf/hh + xf²/(2·Dd·Kk) is the total resistance integrated over front depth. The balance Aa·dxf/dt = Js, starting from zero depth, gives Gs = Cc·t/Aa at time t. Its solution, taken as given, is the front depth xs = ells·(√(1+2t/taus)−1), with time scale taus = Dd·Kk·Aa/(hh²·Cc).
-/

open Real

namespace DepthOfAcidNeutralisedInA

/-- For the linear base profile Kk·Csurf·(1 − z/xf), with Csurf = Cc·xf/(xf + Dd·Kk/hh), the Fick flux equals Js = Cc/(1/hh + xf/(Dd·Kk)). -/
theorem diffusive_flux_of_linear_profile_eq_series_flux (z xf hh Dd Kk Cc Js : ℝ) (hz : 0 < z) (hxf : 0 < xf) (hhh : 0 < hh) (hDd : 0 < Dd)
    (hKk : 0 < Kk) (hCc : 0 < Cc) (eJs : Js = Cc / (1 / hh + xf / (Dd * Kk))) :
    (-Dd) * deriv (fun z ↦ Kk * (Cc * xf / (xf + Dd * Kk / hh)) * (1 - z / xf)) z = Js := by
  subst eJs
  have hder : HasDerivAt (fun z ↦ Kk * (Cc * xf / (xf + Dd * Kk / hh)) * (1 - z / xf)) _ z :=
    (((hasDerivAt_id' _).div_const xf).const_sub 1).const_mul (Kk * (Cc * xf / (xf + Dd * Kk / hh)))
  rw [hder.deriv]
  field_simp
  ring

/-- With the surface concentration Csurf = Cc·xf/(xf + ells), the flux hh·(Cc − Csurf) through the air equals Js = Cc/(1/hh + xf/(Dd·Kk)). -/
theorem air_side_flux_eq_series_flux (xf hh Dd Kk Cc ells Csurf Js : ℝ) (hxf : 0 < xf) (hhh : 0 < hh) (hDd : 0 < Dd)
    (hKk : 0 < Kk) (hCc : 0 < Cc) (eells : ells = Dd * Kk / hh)
    (eCsurf : Csurf = Cc * xf / (xf + ells)) (eJs : Js = Cc / (1 / hh + xf / (Dd * Kk))) :
    hh * (Cc - Csurf) = Js := by
  subst eJs eCsurf eells
  field_simp
  ring

/-- The integrated resistance Gs, multiplied by hh/ells, equals xf/ells + (xf/ells)²/2. -/
theorem integrated_resistance_in_scaled_depth (xf hh Dd Kk Gs ells : ℝ) (hxf : 0 < xf) (hhh : 0 < hh) (hDd : 0 < Dd) (hKk : 0 < Kk)
    (eGs : Gs = xf / hh + xf ^ 2 / (2 * Dd * Kk)) (eells : ells = Dd * Kk / hh) :
    Gs * hh / ells = xf / ells + (xf / ells) ^ 2 / 2 := by
  subst eells eGs
  field_simp

/-- The linear early-time form of the front depth, hh·Cc·t/Aa, equals 2·ells at t = 2·taus. -/
theorem early_form_reaches_two_ell_at_two_tau (hh Dd Kk Cc Aa ells taus : ℝ) (hhh : 0 < hh) (hDd : 0 < Dd) (hKk : 0 < Kk)
    (hCc : 0 < Cc) (hAa : 0 < Aa) (eells : ells = Dd * Kk / hh)
    (etaus : taus = Dd * Kk * Aa / (hh ^ 2 * Cc)) :
    hh * Cc * (2 * taus) / Aa = 2 * ells := by
  subst etaus eells
  field_simp

/-- At the crossover depth xf = 2·ells, the air term xf/hh and the layer term xf²/(2·Dd·Kk) of the integrated resistance are equal. -/
theorem air_and_layer_terms_equal_at_two_ell (hh Dd Kk ells : ℝ) (hhh : 0 < hh) (hDd : 0 < Dd) (hKk : 0 < Kk)
    (eells : ells = Dd * Kk / hh) :
    2 * ells / hh = (2 * ells) ^ 2 / (2 * Dd * Kk) := by
  subst eells
  field_simp

/-- For t > 0, the local growth exponent (t/xs)·dxs/dt of the quasi-steady front depth equals (xs + 2·ells)/(2·xs + 2·ells). -/
theorem local_growth_exponent_of_front_depth (t hh Dd Kk Cc Aa ells taus xs : ℝ) (ht : 0 < t) (hhh : 0 < hh) (hDd : 0 < Dd)
    (hKk : 0 < Kk) (hCc : 0 < Cc) (hAa : 0 < Aa) (hne : xs ≠ 0)
    (hne1 : 2 * xs + 2 * ells ≠ 0) (eells : ells = Dd * Kk / hh)
    (etaus : taus = Dd * Kk * Aa / (hh ^ 2 * Cc))
    (exs : xs = ells * (√(1 + 2 * t / taus) - 1)) :
    t * deriv (fun t ↦ Dd * Kk / hh * (√(1 + 2 * t / (Dd * Kk * Aa / (hh ^ 2 * Cc))) - 1)) t / xs = (xs + 2 * ells) / (2 * xs + 2 * ells) := by
  subst exs etaus eells
  have hder : HasDerivAt (fun t ↦ Dd * Kk / hh * (√(1 + 2 * t / (Dd * Kk * Aa / (hh ^ 2 * Cc))) - 1)) _ t :=
    ((((((hasDerivAt_id' _).const_mul 2).div_const (Dd * Kk * Aa / (hh ^ 2 * Cc))).const_add 1).sqrt (by positivity)).sub_const 1).const_mul (Dd * Kk / hh)
  rw [hder.deriv]
  grind

/-- At t = 4·taus, the quasi-steady front depth equals the crossover depth 2·ells. -/
theorem front_reaches_two_ell_at_four_tau (hh Dd Kk Cc Aa ells taus : ℝ) (hhh : 0 < hh) (hDd : 0 < Dd) (hKk : 0 < Kk)
    (hCc : 0 < Cc) (hAa : 0 < Aa) (eells : ells = Dd * Kk / hh)
    (etaus : taus = Dd * Kk * Aa / (hh ^ 2 * Cc)) :
    Dd * Kk / hh * (√(1 + 2 * (4 * taus) / (Dd * Kk * Aa / (hh ^ 2 * Cc))) - 1) = 2 * ells := by
  subst etaus eells
  field_simp
  ring

/-- At t = 2·taus, the quasi-steady front depth equals (√5 − 1)·ells. -/
theorem front_depth_at_two_tau (hh Dd Kk Cc Aa ells taus : ℝ) (hhh : 0 < hh) (hDd : 0 < Dd) (hKk : 0 < Kk)
    (hCc : 0 < Cc) (hAa : 0 < Aa) (eells : ells = Dd * Kk / hh)
    (etaus : taus = Dd * Kk * Aa / (hh ^ 2 * Cc)) :
    Dd * Kk / hh * (√(1 + 2 * (2 * taus) / (Dd * Kk * Aa / (hh ^ 2 * Cc))) - 1) = (√5 - 1) * ells := by
  subst etaus eells
  field_simp
  ring

/-- For a front at depth xf, the air term xf/hh makes up the fraction 2·ells/(2·ells + xf) of the integrated resistance Gs. -/
theorem air_fraction_of_integrated_resistance (xf hh Dd Kk Gs ells : ℝ) (hxf : 0 < xf) (hhh : 0 < hh) (hDd : 0 < Dd) (hKk : 0 < Kk)
    (eGs : Gs = xf / hh + xf ^ 2 / (2 * Dd * Kk)) (eells : ells = Dd * Kk / hh) :
    xf / hh / Gs = 2 * ells / (2 * ells + xf) := by
  subst eells eGs
  field_simp

end DepthOfAcidNeutralisedInA
